import Mathlib

/-!
# Site coverage and growth per cycle in atomic layer deposition with unsaturated half-reactions

In atomic layer deposition, doses of precursor A and co-reactant B alternate. Surface sites are equivalent and independent. A turns open sites into occupied ones and B reopens them, irreversibly and with first-order kinetics, at constant pressure and temperature. Purges leave sites unchanged. Each round trip of a site deposits one formula unit.

TA and TB are the saturation times (reciprocal rate constants), tA and tB the dose durations, and x = tA/TA. tau is the time since the A dose began, and th the occupied fraction at its start. The conversions a = 1−exp(−tA/TA) and b = 1−exp(−tB/TB) are the fractions of initially open and initially occupied sites, respectively, that react during the corresponding dose. Comments write D for a+b−ab. The relative growth ab/D is the periodic-state growth per cycle divided by its saturated value.
-/

open Real

namespace SiteCoverageAndGrowthPerCycle

/-- An A dose followed by a B dose takes the occupied fraction th to (1 − b)(th + a(1 − th)), which equals a(1 − b) + (1 − a)(1 − b)·th. -/
theorem coverage_after_one_cycle_is_affine (a b th : ℝ) (ha : 0 < a) (hb : 0 < b) (hth : 0 < th) :
    (1 - b) * (th + a * (1 - th)) = a * (1 - b) + (1 - a) * (1 - b) * th := by
  ring

/-- For D ≠ 0, the occupied fraction a(1 − b)/D is restored by an A dose followed by a B dose. -/
theorem periodic_coverage_is_fixed_by_cycle (a b : ℝ) (ha : 0 < a) (hb : 0 < b) (hne : a + b - a * b ≠ 0) :
    (1 - b) * (a * (1 - b) / (a + b - a * b) + a * (1 - a * (1 - b) / (a + b - a * b))) = a * (1 - b) / (a + b - a * b) := by
  grind

/-- The periodic occupied fraction just after the A dose, a/D, minus that just before it, a(1 − b)/D, equals ab/D. -/
theorem fraction_of_sites_filled_per_periodic_cycle (a b : ℝ) (ha : 0 < a) (hb : 0 < b) (hne : a + b - a * b ≠ 0) :
    a / (a + b - a * b) - a * (1 - b) / (a + b - a * b) = a * b / (a + b - a * b) := by
  ring

/-- For positive conversions, the reciprocal D/(ab) of the relative growth equals 1/a + 1/b − 1. -/
theorem reciprocal_growth_separates_in_conversions (a b : ℝ) (ha : 0 < a) (hb : 0 < b) :
    (a + b - a * b) / (a * b) = 1 / a + 1 / b - 1 := by
  field_simp
  ring

end SiteCoverageAndGrowthPerCycle
